import Mathlib

/-!
# Capillary collapse of resist lines: load parameter and dependence on the line fraction

Resist lines of height h and width w, separated by spaces of width s, are modelled as thin elastic walls clamped at the substrate and free at the top. Y is their plane-strain modulus E/(1−ν²), with Young modulus E and Poisson ratio ν. Every second space holds a completely wetting liquid of surface tension g, whose uniform Laplace pressure pulls the two walls together. A wall has bending rigidity D = Yw³/12 and stiffness k = 8D/h⁴ (pressure per unit deflection of its top). In this model the lines collapse when the load parameter 4g/(ks²) exceeds 1/4. At fixed pitch P = w + s and fixed materials, the fourth power of the critical height is then proportional to f³(1−f)², where f = w/P is the line fraction. The theorems check one algebraic step and one calculus step of this derivation.
-/

open Real

namespace CapillaryCollapseOfResistLinesLoad

/-- For positive h, w, s, g and Y, the load parameter 4g/(ks²) with wall stiffness k = 8(Yw³/12)/h⁴ equals 6gh⁴/(Yw³s²). -/
theorem load_parameter_in_terms_of_line_dimensions (h w s g Y : ℝ) (hh : 0 < h) (hw : 0 < w) (hs : 0 < s) (hg : 0 < g) (hY : 0 < Y) :
    4 * g / (8 * (Y * w ^ 3 / 12) / h ^ 4 * s ^ 2) = 6 * g * h ^ 4 / (Y * w ^ 3 * s ^ 2) := by
  field_simp
  ring

/-- For a positive line fraction f, the derivative with respect to f of the factor f³(1−f)² is f²(1−f)(3−5f). -/
theorem deriv_of_line_fraction_factor (f : ℝ) (hf : 0 < f) :
    deriv (fun f ↦ f ^ 3 * (1 - f) ^ 2) f = f ^ 2 * (1 - f) * (3 - 5 * f) := by
  have hder : HasDerivAt (fun f ↦ f ^ 3 * (1 - f) ^ 2) _ f :=
    ((hasDerivAt_id' _).fun_pow 3).fun_mul (((hasDerivAt_id' _).const_sub 1).fun_pow 2)
  rw [hder.deriv]
  ring

end CapillaryCollapseOfResistLinesLoad
